import Mathlib

/-!
# Occupation ratios for phonon-assisted emission and absorption of light in an indirect semiconductor

In an indirect semiconductor, an electron drops from the conduction to the valence band, emitting a photon and either emitting or absorbing a phonon of energy E_p. The reverse process raises the electron. Electrons in each band follow a Fermi distribution at temperature T, with quasi-Fermi levels F_c and F_v. Phonons follow a Bose distribution.

The conduction state lies x·kT above the band edge E_c, the valence state y·kT below the band edge E_v. Their electron occupations are fcs and fvs. The reduced quasi-Fermi levels are u = (F_c − E_c)/kT and v = (E_v − F_v)/kT. For phonons at temperature T, q = E_p/kT and the mean phonon number is Ns. For phonons at a separate temperature T_p, th = E_p/kT_p and the mean number is Nt.
-/

open Real

namespace OccupationRatiosForPhononAssistedEmission

/-- For photon emission with phonon emission, the product of electron and phonon occupation factors, divided by that of the reverse process, is exp(u + v − (x + y − q)). Electrons and phonons have the same temperature. -/
theorem occupation_ratio_phonon_emission (x y q u v Ns fcs fvs : ℝ) (hx : 0 < x) (hy : 0 < y) (hq : 0 < q) (hne : exp q - 1 ≠ 0)
    (hne1 : fvs * (1 - fcs) * Ns ≠ 0) (eNs : Ns = 1 / (exp q - 1))
    (efcs : fcs = 1 / (1 + exp (x - u))) (efvs : fvs = 1 / (1 + exp (v - y))) :
    fcs * (1 - fvs) * (Ns + 1) / (fvs * (1 - fcs) * Ns) = exp (u + v - (x + y - q)) := by
  subst efvs efcs eNs
  simp only [Real.exp_add, Real.exp_sub, Real.exp_neg]
  field_simp
  ring

/-- For photon emission with phonon absorption, the product of electron and phonon occupation factors, divided by that of the reverse process, is exp(u + v − (x + y + q)). Electrons and phonons have the same temperature. -/
theorem occupation_ratio_phonon_absorption (x y q u v Ns fcs fvs : ℝ) (hx : 0 < x) (hy : 0 < y) (hq : 0 < q) (hne : exp q - 1 ≠ 0)
    (hne1 : fvs * (1 - fcs) * (Ns + 1) ≠ 0) (eNs : Ns = 1 / (exp q - 1))
    (efcs : fcs = 1 / (1 + exp (x - u))) (efvs : fvs = 1 / (1 + exp (v - y))) :
    fcs * (1 - fvs) * Ns / (fvs * (1 - fcs) * (Ns + 1)) = exp (u + v - (x + y + q)) := by
  subst efvs efcs eNs
  simp only [Real.exp_add, Real.exp_sub, Real.exp_neg]
  field_simp
  ring

/-- For photon emission with phonon emission, when the phonons have their own temperature T_p, the ratio of the occupation factors to those of the reverse process is exp(u + v − (x + y) + th). -/
theorem occupation_ratio_phonon_emission_separate_temperature (x y th u v Nt fcs fvs : ℝ) (hx : 0 < x) (hy : 0 < y) (hth : 0 < th)
    (hne : exp th - 1 ≠ 0) (hne1 : fvs * (1 - fcs) * Nt ≠ 0) (eNt : Nt = 1 / (exp th - 1))
    (efcs : fcs = 1 / (1 + exp (x - u))) (efvs : fvs = 1 / (1 + exp (v - y))) :
    fcs * (1 - fvs) * (Nt + 1) / (fvs * (1 - fcs) * Nt) = exp (u + v - (x + y) + th) := by
  subst efvs efcs eNt
  simp only [Real.exp_add, Real.exp_sub, Real.exp_neg]
  field_simp
  ring

end OccupationRatiosForPhononAssistedEmission
